import Mathlib

/-!
# Steady state of a laser-driven transition with intraband relaxation

A laser field couples one conduction state to one valence state in a semiconductor. In the rotating-wave approximation, Om is the Rabi frequency (dipole matrix element times peak field amplitude over ħ) and dl the transition minus the laser angular frequency. The coherence decays with dephasing time Tz. Scattering drives the electron occupations of the conduction and valence states towards the fixed values fcz and fvz in the times tcz and tvz.

The proposed steady state has conduction occupation asol, valence occupation bsol and inversion nsol. xsol and ysol are the real and imaginary parts of the conduction–valence coherence in the frame rotating at the laser frequency. Rz is the net downward transfer rate per unit inversion, and satz = Om²·Tz·(tcz + tvz)/2 is the saturation parameter. The theorems insert these closed forms into the steady-state equations.
-/

open Real

namespace SteadyStateOfALaserDriven

/-- In the proposed steady state, the dephasing term xsol/Tz of the real part of the coherence equals the detuning times the imaginary part. -/
theorem coherence_real_part_balance (Om Tz tcz tvz fcz dl fvz satz nsol xsol ysol : ℝ) (hOm : 0 < Om) (hTz : 0 < Tz)
    (htcz : 0 < tcz) (htvz : 0 < tvz) (hfcz : 0 < fcz) (hne : 1 + satz + dl ^ 2 * Tz ^ 2 ≠ 0)
    (hne1 : 1 + dl ^ 2 * Tz ^ 2 ≠ 0) (esatz : satz = Om ^ 2 * Tz * (tcz + tvz) / 2)
    (ensol : nsol = (fcz - fvz) * (1 + dl ^ 2 * Tz ^ 2) / (1 + satz + dl ^ 2 * Tz ^ 2))
    (exsol : xsol = (-(Om * Tz / 2)) * nsol * dl * Tz / (1 + dl ^ 2 * Tz ^ 2))
    (eysol : ysol = (-(Om * Tz / 2)) * nsol / (1 + dl ^ 2 * Tz ^ 2)) :
    xsol / Tz = dl * ysol := by
  subst eysol exsol ensol esatz
  field_simp

/-- In the proposed steady state, the detuning and dephasing terms for the imaginary part of the coherence add up to half the Rabi frequency times the difference between the conduction and valence occupations. -/
theorem coherence_imaginary_part_balance (Om Tz tcz tvz fcz dl fvz Rz satz nsol asol bsol xsol ysol : ℝ) (hOm : 0 < Om)
    (hTz : 0 < Tz) (htcz : 0 < tcz) (htvz : 0 < tvz) (hfcz : 0 < fcz)
    (hne : 2 * (1 + dl ^ 2 * Tz ^ 2) ≠ 0) (hne1 : 1 + satz + dl ^ 2 * Tz ^ 2 ≠ 0)
    (hne2 : 1 + dl ^ 2 * Tz ^ 2 ≠ 0) (eRz : Rz = Om ^ 2 * Tz / (2 * (1 + dl ^ 2 * Tz ^ 2)))
    (esatz : satz = Om ^ 2 * Tz * (tcz + tvz) / 2)
    (ensol : nsol = (fcz - fvz) * (1 + dl ^ 2 * Tz ^ 2) / (1 + satz + dl ^ 2 * Tz ^ 2))
    (easol : asol = fcz - tcz * Rz * nsol) (ebsol : bsol = fvz + tvz * Rz * nsol)
    (exsol : xsol = (-(Om * Tz / 2)) * nsol * dl * Tz / (1 + dl ^ 2 * Tz ^ 2))
    (eysol : ysol = (-(Om * Tz / 2)) * nsol / (1 + dl ^ 2 * Tz ^ 2)) :
    (-dl) * xsol - ysol / Tz = Om * (asol - bsol) / 2 := by
  subst eysol exsol ebsol easol ensol esatz eRz
  field_simp
  ring

/-- For the proposed steady state, the rate at which the field changes the conduction occupation, Om·ysol, is balanced by intraband relaxation towards fcz. -/
theorem conduction_occupation_balance (Om Tz tcz tvz fcz dl fvz Rz satz nsol asol ysol : ℝ) (hOm : 0 < Om) (hTz : 0 < Tz)
    (htcz : 0 < tcz) (htvz : 0 < tvz) (hfcz : 0 < fcz) (hne : 2 * (1 + dl ^ 2 * Tz ^ 2) ≠ 0)
    (hne1 : 1 + satz + dl ^ 2 * Tz ^ 2 ≠ 0) (hne2 : 1 + dl ^ 2 * Tz ^ 2 ≠ 0)
    (eRz : Rz = Om ^ 2 * Tz / (2 * (1 + dl ^ 2 * Tz ^ 2)))
    (esatz : satz = Om ^ 2 * Tz * (tcz + tvz) / 2)
    (ensol : nsol = (fcz - fvz) * (1 + dl ^ 2 * Tz ^ 2) / (1 + satz + dl ^ 2 * Tz ^ 2))
    (easol : asol = fcz - tcz * Rz * nsol)
    (eysol : ysol = (-(Om * Tz / 2)) * nsol / (1 + dl ^ 2 * Tz ^ 2)) :
    Om * ysol = (asol - fcz) / tcz := by
  subst eysol easol ensol esatz eRz
  field_simp
  ring

/-- For the proposed steady state, the rate at which the field changes the valence occupation, −Om·ysol, is balanced by intraband relaxation towards fvz. -/
theorem valence_occupation_balance (Om Tz tcz tvz fcz dl fvz Rz satz nsol bsol ysol : ℝ) (hOm : 0 < Om) (hTz : 0 < Tz)
    (htcz : 0 < tcz) (htvz : 0 < tvz) (hfcz : 0 < fcz) (hne : 2 * (1 + dl ^ 2 * Tz ^ 2) ≠ 0)
    (hne1 : 1 + satz + dl ^ 2 * Tz ^ 2 ≠ 0) (hne2 : 1 + dl ^ 2 * Tz ^ 2 ≠ 0)
    (eRz : Rz = Om ^ 2 * Tz / (2 * (1 + dl ^ 2 * Tz ^ 2)))
    (esatz : satz = Om ^ 2 * Tz * (tcz + tvz) / 2)
    (ensol : nsol = (fcz - fvz) * (1 + dl ^ 2 * Tz ^ 2) / (1 + satz + dl ^ 2 * Tz ^ 2))
    (ebsol : bsol = fvz + tvz * Rz * nsol)
    (eysol : ysol = (-(Om * Tz / 2)) * nsol / (1 + dl ^ 2 * Tz ^ 2)) :
    (-Om) * ysol = (bsol - fvz) / tvz := by
  subst eysol ebsol ensol esatz eRz
  field_simp
  ring

end SteadyStateOfALaserDriven
